import Mathlib

/-!
# Hydrogen permeation through a steel strip with blocked surface sites

Hydrogen discharged on one face of a steel strip of thickness L recombines in pairs or diffuses steadily through the strip, with diffusion coefficient D, to the opposite face, held at zero concentration. x is the depth from the entry face; cz and cs both denote the concentration just below that face. A fraction th of the surface sites is occupied. Atoms enter the steel at the rate ka·th per area and return at the rate kd·cs·(1 − th), since return needs a free site.

The recombination current density is Fa·kr·th², with Fa the Faraday constant and kr counting atoms; q is its square root. With entry equilibrium, cs = ke·th/(1 − th), where ke = ka/kd, the permeation current density is (Fa·D·ke/L)·s/(1 − s), where s = q/√(Fa·kr) is the coverage th. The square-root law keeps only the term s of s/(1 − s) = s + s² + ….
-/

open Real

namespace HydrogenPermeationThroughASteelStrip

/-- For the linear concentration profile cz·(1 − x/L), Fick's first law gives the diffusion flux D·cz/L. -/
theorem diffusion_flux_of_linear_profile (x D L cz : ℝ) (hx : 0 < x) (hD : 0 < D) (hL : 0 < L) (hcz : 0 < cz) :
    (-D) * deriv (fun x ↦ cz * (1 - x / L)) x = D * cz / L := by
  have hder : HasDerivAt (fun x ↦ cz * (1 - x / L)) _ x :=
    (((hasDerivAt_id' _).div_const L).const_sub 1).const_mul cz
  rw [hder.deriv]
  ring

/-- With the stated subsurface concentration cs, the rate of entry into the steel minus the rate of return to the surface equals the diffusion flux through the strip. -/
theorem subsurface_concentration_satisfies_entry_balance (D L ka kd th cs : ℝ) (hD : 0 < D) (hL : 0 < L) (hka : 0 < ka) (hkd : 0 < kd)
    (hth : 0 < th) (hne : kd * (1 - th) + D / L ≠ 0)
    (ecs : cs = ka * th / (kd * (1 - th) + D / L)) :
    ka * th - kd * cs * (1 - th) = D * cs / L := by
  subst ecs
  grind

/-- The derivative of the full permeation current density with respect to q, the square root of the recombination current density, is Fa·D·ke/(L·√(Fa·kr)) at q = 0. This is the coefficient of the square-root law. -/
theorem initial_slope_of_permeation_current_in_sqrt_recombination_current (D L ke kr Fa : ℝ) (hD : 0 < D) (hL : 0 < L) (hke : 0 < ke) (hkr : 0 < kr) (hFa : 0 < Fa)
    (hne : √(Fa * kr) - 0 ≠ 0) :
    deriv (fun q ↦ Fa * D * ke / L * q / (√(Fa * kr) - q)) 0 = Fa * D * ke / (L * √(Fa * kr)) := by
  have hder : HasDerivAt (fun q ↦ Fa * D * ke / L * q / (√(Fa * kr) - q)) _ 0 :=
    ((hasDerivAt_id' _).const_mul (Fa * D * ke / L)).fun_div ((hasDerivAt_id' _).const_sub (√(Fa * kr))) (by positivity)
  rw [hder.deriv]
  field_simp
  ring

/-- The square-root law falls short of the full permeation current by a fraction equal to the coverage s. -/
theorem relative_shortfall_of_square_root_law_eq_coverage (s : ℝ) (hs : 0 < s) (hne : s / (1 - s) ≠ 0) (hne1 : 1 - s ≠ 0) :
    1 - s / (s / (1 - s)) = s := by
  field_simp
  ring

/-- With the second term s² included, the permeation current falls short of the full expression by a fraction equal to the square of the coverage. -/
theorem relative_shortfall_of_corrected_law_eq_coverage_sq (s : ℝ) (hs : 0 < s) (hne : s / (1 - s) ≠ 0) (hne1 : 1 - s ≠ 0) :
    1 - (s + s ^ 2) / (s / (1 - s)) = s ^ 2 := by
  field_simp
  ring

end HydrogenPermeationThroughASteelStrip
